import Mathlib

/-!
# Threefold rotation and mirror symmetry of magnetic second-harmonic generation in a garnet film

An iron garnet film is magnetised along its normal z, and light hits it at normal incidence. Apart from the magnetic order it has point group 3m, with the threefold axis along z and a mirror y → −y. The in-plane field amplitude has components ex and ey. Pxs and Pys are the x and y components of the second-harmonic polarisation amplitude, divided by ε₀. The coefficient ds is the xxx component of the second-order susceptibility, which is the same in "up" and "down" domains. The coefficient cs is its yyy component, which changes sign between them. The components fx and fy are those of the field after a rotation by 120° about z, from x towards y. All quantities are taken as real numbers.
-/

open Real

namespace ThreefoldRotationAndMirrorSymmetryOf

/-- When the field is rotated by 120° about the film normal, the x component of the second-harmonic polarisation becomes that of the original polarisation rotated by the same angle. -/
theorem polarisation_x_of_field_rotated_by_120_degrees (ex ey ds cs Pxs Pys fx fy : ℝ) (ePxs : Pxs = ds * (ex ^ 2 - ey ^ 2) - 2 * cs * ex * ey)
    (ePys : Pys = (-2) * ds * ex * ey - cs * (ex ^ 2 - ey ^ 2))
    (efx : fx = (-ex) / 2 - √3 / 2 * ey) (efy : fy = √3 / 2 * ex - ey / 2) :
    ds * (fx ^ 2 - fy ^ 2) - 2 * cs * fx * fy = (-Pxs) / 2 - √3 / 2 * Pys := by
  subst efy efx ePys ePxs
  grind

/-- When the field is rotated by 120° about the film normal, the y component of the second-harmonic polarisation becomes that of the original polarisation rotated by the same angle. -/
theorem polarisation_y_of_field_rotated_by_120_degrees (ex ey ds cs Pxs Pys fx fy : ℝ) (ePxs : Pxs = ds * (ex ^ 2 - ey ^ 2) - 2 * cs * ex * ey)
    (ePys : Pys = (-2) * ds * ex * ey - cs * (ex ^ 2 - ey ^ 2))
    (efx : fx = (-ex) / 2 - √3 / 2 * ey) (efy : fy = √3 / 2 * ex - ey / 2) :
    (-2) * ds * fx * fy - cs * (fx ^ 2 - fy ^ 2) = √3 / 2 * Pxs - Pys / 2 := by
  subst efy efx ePys ePxs
  grind

/-- Reversing the y component of the field together with the sign of the magnetically odd coefficient leaves the x component of the second-harmonic polarisation unchanged. -/
theorem polarisation_x_unchanged_by_mirror_with_domain_reversal (ex ey ds cs Pxs : ℝ) (ePxs : Pxs = ds * (ex ^ 2 - ey ^ 2) - 2 * cs * ex * ey) :
    ds * (ex ^ 2 - (-ey) ^ 2) - 2 * (-cs) * ex * (-ey) = Pxs := by
  subst ePxs
  ring

/-- Reversing the y component of the field together with the sign of the magnetically odd coefficient reverses the y component of the second-harmonic polarisation. -/
theorem polarisation_y_reversed_by_mirror_with_domain_reversal (ex ey ds cs Pys : ℝ) (ePys : Pys = (-2) * ds * ex * ey - cs * (ex ^ 2 - ey ^ 2)) :
    (-2) * ds * ex * (-ey) - (-cs) * (ex ^ 2 - (-ey) ^ 2) = -Pys := by
  subst ePys
  ring

end ThreefoldRotationAndMirrorSymmetryOf
